import Mathlib

/-!
# Axial strain of a polar nitride layer at fixed displacement

A laterally uniform c-plane nitride layer without shear strain has its polar axis along the growth normal. Stress and electric displacement are linear in strain and field. sp is the strain in each of the two in-plane directions and s3 the axial strain, with tension positive. Ef, Dd and Ps are the electric field, displacement and spontaneous polarisation along the crystal's +c direction. C11, C12, C13 and C33 are the stiffnesses at fixed field, e31 and e33 the piezoelectric coefficients (polarisation per strain), and ep is the absolute permittivity at fixed strain. Hel is the elastic energy per volume, and UD is Hel plus the field energy per volume, written through Dd. s3D is the axial strain at zero axial stress and given Dd. Pst is the polarisation at zero field and zero axial stress, and epst the permittivity at fixed in-plane strain and zero axial stress.
-/

open Real

namespace AxialStrainOfAPolarNitride

/-- The derivative of the electric enthalpy per volume with respect to the axial strain, at fixed field, is 2·C13·sp + C33·s3 − e33·Ef, the axial stress. -/
theorem axial_stress_from_electric_enthalpy (sp s3 Ef Ps e31 e33 C11 C12 C13 C33 ep : ℝ) (hC11 : 0 < C11) (hC12 : 0 < C12)
    (hC13 : 0 < C13) (hC33 : 0 < C33) (hep : 0 < ep) :
    deriv (fun s3 ↦ (C11 + C12) * sp ^ 2 + 2 * C13 * sp * s3 + C33 * s3 ^ 2 / 2 - Ef * (Ps + 2 * e31 * sp + e33 * s3) - ep * Ef ^ 2 / 2) s3 = 2 * C13 * sp + C33 * s3 - e33 * Ef := by
  have hder : HasDerivAt (fun s3 ↦ (C11 + C12) * sp ^ 2 + 2 * C13 * sp * s3 + C33 * s3 ^ 2 / 2 - Ef * (Ps + 2 * e31 * sp + e33 * s3) - ep * Ef ^ 2 / 2) _ s3 :=
    (((((hasDerivAt_id' _).const_mul (2 * C13 * sp)).const_add ((C11 + C12) * sp ^ 2)).fun_add ((((hasDerivAt_id' _).fun_pow 2).const_mul C33).div_const 2)).fun_sub ((((hasDerivAt_id' _).const_mul e33).const_add (Ps + 2 * e31 * sp)).const_mul Ef)).sub_const (ep * Ef ^ 2 / 2)
  rw [hder.deriv]
  ring

/-- The negative derivative of the electric enthalpy per volume with respect to the field, at fixed strain, is Ps + 2·e31·sp + e33·s3 + ep·Ef, the electric displacement. -/
theorem displacement_from_electric_enthalpy (sp s3 Ef Ps e31 e33 C11 C12 C13 C33 ep : ℝ) (hC11 : 0 < C11) (hC12 : 0 < C12)
    (hC13 : 0 < C13) (hC33 : 0 < C33) (hep : 0 < ep) :
    -deriv (fun Ef ↦ (C11 + C12) * sp ^ 2 + 2 * C13 * sp * s3 + C33 * s3 ^ 2 / 2 - Ef * (Ps + 2 * e31 * sp + e33 * s3) - ep * Ef ^ 2 / 2) Ef = Ps + 2 * e31 * sp + e33 * s3 + ep * Ef := by
  have hder : HasDerivAt (fun Ef ↦ (C11 + C12) * sp ^ 2 + 2 * C13 * sp * s3 + C33 * s3 ^ 2 / 2 - Ef * (Ps + 2 * e31 * sp + e33 * s3) - ep * Ef ^ 2 / 2) _ Ef :=
    (((hasDerivAt_id' _).mul_const (Ps + 2 * e31 * sp + e33 * s3)).const_sub ((C11 + C12) * sp ^ 2 + 2 * C13 * sp * s3 + C33 * s3 ^ 2 / 2)).fun_sub ((((hasDerivAt_id' _).fun_pow 2).const_mul ep).div_const 2)
  rw [hder.deriv]
  ring

/-- With the field expressed through displacement and strain, the electric enthalpy plus the product of field and displacement equals the energy UD. -/
theorem legendre_transform_of_electric_enthalpy (sp s3 Dd Ps e31 e33 C11 C12 C13 C33 ep Hel UD : ℝ) (hC11 : 0 < C11) (hC12 : 0 < C12)
    (hC13 : 0 < C13) (hC33 : 0 < C33) (hep : 0 < ep)
    (eHel : Hel = (C11 + C12) * sp ^ 2 + 2 * C13 * sp * s3 + C33 * s3 ^ 2 / 2)
    (eUD : UD = Hel + (Dd - Ps - 2 * e31 * sp - e33 * s3) ^ 2 / (2 * ep)) :
    (C11 + C12) * sp ^ 2 + 2 * C13 * sp * s3 + C33 * s3 ^ 2 / 2 - (Dd - Ps - 2 * e31 * sp - e33 * s3) / ep * (Ps + 2 * e31 * sp + e33 * s3) - ep * ((Dd - Ps - 2 * e31 * sp - e33 * s3) / ep) ^ 2 / 2 + (Dd - Ps - 2 * e31 * sp - e33 * s3) / ep * Dd = UD := by
  subst eUD eHel
  field_simp
  ring

/-- At fixed in-plane strain and displacement, the derivative of the energy UD with respect to the axial strain is zero at s3D. -/
theorem energy_stationary_at_fixed_displacement_strain (sp Dd Ps e31 e33 C11 C12 C13 C33 ep s3D : ℝ) (hC11 : 0 < C11) (hC12 : 0 < C12)
    (hC13 : 0 < C13) (hC33 : 0 < C33) (hep : 0 < ep) (hne : C33 + e33 ^ 2 / ep ≠ 0)
    (es3D : s3D = ((-2) * (C13 + e31 * e33 / ep) * sp + e33 * (Dd - Ps) / ep) / (C33 + e33 ^ 2 / ep)) :
    deriv (fun s3 ↦ (C11 + C12) * sp ^ 2 + 2 * C13 * sp * s3 + C33 * s3 ^ 2 / 2 + (Dd - Ps - 2 * e31 * sp - e33 * s3) ^ 2 / (2 * ep)) s3D = 0 := by
  subst es3D
  have hder : HasDerivAt (fun s3 ↦ (C11 + C12) * sp ^ 2 + 2 * C13 * sp * s3 + C33 * s3 ^ 2 / 2 + (Dd - Ps - 2 * e31 * sp - e33 * s3) ^ 2 / (2 * ep)) _ (((-2) * (C13 + e31 * e33 / ep) * sp + e33 * (Dd - Ps) / ep) / (C33 + e33 ^ 2 / ep)) :=
    ((((hasDerivAt_id' _).const_mul (2 * C13 * sp)).const_add ((C11 + C12) * sp ^ 2)).fun_add ((((hasDerivAt_id' _).fun_pow 2).const_mul C33).div_const 2)).fun_add (((((hasDerivAt_id' _).const_mul e33).const_sub (Dd - Ps - 2 * e31 * sp)).fun_pow 2).div_const (2 * ep))
  rw [hder.deriv]
  grind

/-- The axial strain s3D differs from its zero-field value −2·C13·sp/C33 by e33·(Dd − Pst)/(C33·epst). -/
theorem axial_strain_departure_from_zero_field_value (sp Dd Ps e31 e33 C13 C33 ep Pst epst s3D : ℝ) (hC13 : 0 < C13) (hC33 : 0 < C33)
    (hep : 0 < ep) (hne : C33 + e33 ^ 2 / ep ≠ 0) (hne1 : C33 * epst ≠ 0)
    (ePst : Pst = Ps + 2 * (e31 - e33 * C13 / C33) * sp) (eepst : epst = ep + e33 ^ 2 / C33)
    (es3D : s3D = ((-2) * (C13 + e31 * e33 / ep) * sp + e33 * (Dd - Ps) / ep) / (C33 + e33 ^ 2 / ep)) :
    s3D + 2 * C13 * sp / C33 = e33 * (Dd - Pst) / (C33 * epst) := by
  subst es3D eepst ePst
  field_simp
  ring

end AxialStrainOfAPolarNitride
